import Mathlib

/-!
# Suboxide-to-silicon Si 2p intensity ratio for discrete (110) planes

Si 2p photoemission from thick silicon is modelled by equally populated (110) planes with spacing h. A fraction cc of the top plane is suboxide, and all other atoms are unoxidised. Both kinds of atom have the same photoionisation cross-section, and all planes attenuate electrons as silicon does. The symbol q is the transmission of one plane, q = exp(−h/(L cos θ)), where L is the electron attenuation length and θ the emission angle from the surface normal. Plane j, counted from j = 0 at the top, has the weight qʲ.

Up to a common factor, the suboxide signal is cc and the unoxidised silicon signal is 1 − cc + q/(1 − q), the last term being the summed weight of the deeper planes. These signals are taken as given, and R denotes their ratio. The value q = 0 corresponds to the limit of widely spaced planes.
-/

open Real

namespace SuboxideToSiliconSiPIntensity

/-- For positive q and cc and nonzero denominators, the ratio of the suboxide signal cc to the silicon signal 1 − cc + q/(1 − q) equals cc(1 − q)/[1 − cc(1 − q)]. -/
theorem intensity_ratio_closed_form (q cc : ℝ) (hq : 0 < q) (hcc : 0 < cc) (hne : 1 - cc + q / (1 - q) ≠ 0)
    (hne1 : 1 - q ≠ 0) (hne2 : 1 - cc * (1 - q) ≠ 0) :
    cc / (1 - cc + q / (1 - q)) = cc * (1 - q) / (1 - cc * (1 - q)) := by
  grind

/-- At a fixed suboxide fraction cc > 0 with cc ≠ 1, the derivative of the intensity ratio R = cc(1 − q)/[1 − cc(1 − q)] with respect to the plane transmission q, taken at q = 0, is −cc/(1 − cc)². -/
theorem intensity_ratio_slope_at_zero_transmission (cc : ℝ) (hcc : 0 < cc) (hne : 1 - cc * (1 - 0) ≠ 0) (hne1 : (1 - cc) ^ 2 ≠ 0) :
    deriv (fun q ↦ cc * (1 - q) / (1 - cc * (1 - q))) 0 = (-cc) / (1 - cc) ^ 2 := by
  have hder : HasDerivAt (fun q ↦ cc * (1 - q) / (1 - cc * (1 - q))) _ 0 :=
    (((hasDerivAt_id' _).const_sub 1).const_mul cc).fun_div ((((hasDerivAt_id' _).const_sub 1).const_mul cc).const_sub 1) (by positivity)
  rw [hder.deriv]
  ring

end SuboxideToSiliconSiPIntensity
